import Mathlib

/-!
# Cluster interactions for the strain energy of Ga₁₋ₓInₓN

In a model of Ga₁₋ₓInₓN, all M cation sites share one lattice parameter, which takes its energy-minimising value. A fraction x of them holds In. In sites prefer a lattice parameter larger by d than Ga sites do, and a deviation δ from the preferred value costs gδ²/2 per site. With w = gd²/2, the strain energy for m In atoms is Em = wm(M − m)/M.

Site variables are +1 for In and −1 for Ga, with mean s = 2x − 1. Cluster expansions write the energy in products of these variables or of their deviations from s. For three equivalent sites, J0, J1, J2 and J3 are the coefficients of the constant, each single site, each pair and the triple; u1 is one site's variable, extended to real values. In a truncated pair sum, each site keeps z partners.
-/

open Real

namespace ClusterInteractionsForTheStrainEnergy

/-- With the common lattice parameter lying xd above the value preferred by Ga, the mean strain energy per cation site is (gd²/2)x(1 − x). -/
theorem strain_energy_per_site_at_common_lattice_parameter (x d g : ℝ) (hx : 0 < x) (hd : 0 < d) (hg : 0 < g) :
    g / 2 * (x * (x * d - d) ^ 2 + (1 - x) * (x * d) ^ 2) = g * d ^ 2 / 2 * x * (1 - x) := by
  ring

/-- For three sites, the derivative of the cluster-expansion energy with respect to one site variable, taken with all three variables equal to s, is J1 + 2J2s + J3s². -/
theorem three_site_energy_derivative_at_mean_occupation (s J0 J1 J2 J3 : ℝ) :
    deriv (fun u1 ↦ J0 + J1 * (u1 + s + s) + J2 * (u1 * s + u1 * s + s * s) + J3 * u1 * s * s) s = J1 + 2 * J2 * s + J3 * s ^ 2 := by
  have hder : HasDerivAt (fun u1 ↦ J0 + J1 * (u1 + s + s) + J2 * (u1 * s + u1 * s + s * s) + J3 * u1 * s * s) _ s :=
    ((((((hasDerivAt_id' _).add_const s).add_const s).const_mul J1).const_add J0).fun_add (((((hasDerivAt_id' _).mul_const s).fun_add ((hasDerivAt_id' _).mul_const s)).add_const (s * s)).const_mul J2)).fun_add ((((hasDerivAt_id' _).const_mul J3).mul_const s).mul_const s)
  rw [hder.deriv]
  ring

/-- One quarter of the second difference of the strain energy over m, m + 1 and m + 2 In atoms is −w/(2M), whatever the value of m. -/
theorem pair_interaction_from_second_difference (w M m Em : ℝ) (hw : 0 < w) (hM : 0 < M) (hm : 0 < m) (eEm : Em = w * m * (M - m) / M) :
    (w * (m + 2) * (M - (m + 2)) / M - 2 * (w * (m + 1) * (M - (m + 1)) / M) + Em) / 4 = (-w) / (2 * M) := by
  subst eEm
  ring

/-- The constant (M − 1)w(1 − s²)/4 and the pair coefficient −w/(2M) times a pair sum of −M(1 − s²)/2 add up to the total strain energy Mw(1 − s²)/4. -/
theorem constant_plus_pair_term_eq_strain_energy (s w M : ℝ) (hw : 0 < w) (hM : 0 < M) :
    (M - 1) * w * (1 - s ^ 2) / 4 + (-w) / (2 * M) * ((-M) * (1 - s ^ 2) / 2) = M * w * (1 - s ^ 2) / 4 := by
  field_simp
  ring

/-- With the constant (M − 1)w/4 and Mz/2 kept pairs, each contributing −w/(2M) as in a pure crystal, the truncated energy per site is w(M − 1 − z)/(4M). -/
theorem truncated_energy_per_site_of_pure_crystal (w M z : ℝ) (hw : 0 < w) (hM : 0 < M) (hz : 0 < z) :
    ((M - 1) * w / 4 - w / (2 * M) * M * z / 2) / M = w * (M - 1 - z) / (4 * M) := by
  field_simp
  ring

end ClusterInteractionsForTheStrainEnergy
